import Mathlib

/-!
# Field in a spheroidal void inside a dielectric

A small, empty spheroidal void lies deep in a linear, isotropic, uniform dielectric without free charge, its symmetry axis along the applied field. k is the relative permittivity of the dielectric. L is the shape factor of the spheroid along its axis: a uniform axial polarisation P in vacuum produces the field −L·P/ε₀ inside it. L is 1/3 for a sphere and tends to 0 for a long needle and to 1 for a flat disc. g is the field in the void divided by the field far from it, given by g = k/(k − L(k − 1)).

For comparison, a frozen cavity is one cut out while the surrounding polarisation and the charges on the plates are held fixed. Its field, divided by the same far field, is taken as 1 + L(k − 1).
-/

open Real

namespace FieldInASpheroidalVoidInside

/-- The field ratio g = k/(k − L(k − 1)) satisfies the self-consistency equation g = 1 + (L(k − 1)/k)·g, whose last term is the contribution of the void's effective polarisation. -/
theorem void_field_ratio_satisfies_self_consistency (k L g : ℝ) (hk : 0 < k) (hL : 0 < L) (hne : k - L * (k - 1) ≠ 0)
    (eg : g = k / (k - L * (k - 1))) :
    g = 1 + L * (k - 1) / k * g := by
  subst eg
  field_simp
  ring

/-- For a spherical void, L = 1/3, the ratio of the field in the void to the far field is 3k/(2k + 1). -/
theorem spherical_void_field_ratio (k : ℝ) (hk : 0 < k) (hne : k - 1 / 3 * (k - 1) ≠ 0) :
    k / (k - 1 / 3 * (k - 1)) = 3 * k / (2 * k + 1) := by
  grind

/-- The field in the frozen cavity minus the field in the real void, in units of the far field, equals L(1 − L)(k − 1)²/(k − L(k − 1)). -/
theorem frozen_cavity_minus_real_void_field (k L g : ℝ) (hk : 0 < k) (hL : 0 < L) (hne : k - L * (k - 1) ≠ 0)
    (eg : g = k / (k - L * (k - 1))) :
    1 + L * (k - 1) - g = L * (1 - L) * (k - 1) ^ 2 / (k - L * (k - 1)) := by
  subst eg
  field_simp
  ring

/-- The derivative of the void's field ratio with respect to the shape factor L, at fixed permittivity, is k(k − 1)/(k − L(k − 1))². -/
theorem deriv_void_field_ratio_wrt_shape_factor (k L : ℝ) (hk : 0 < k) (hL : 0 < L) (hne : k - L * (k - 1) ≠ 0)
    (hne1 : (k - L * (k - 1)) ^ 2 ≠ 0) :
    deriv (fun L ↦ k / (k - L * (k - 1))) L = k * (k - 1) / (k - L * (k - 1)) ^ 2 := by
  have hder : HasDerivAt (fun L ↦ k / (k - L * (k - 1))) _ L :=
    (hasDerivAt_const _ k).fun_div (((hasDerivAt_id' _).mul_const (k - 1)).const_sub k) hne
  rw [hder.deriv]
  ring

end FieldInASpheroidalVoidInside
